import Mathlib

/-!
# Saturation of the channelled ion dose by self-produced damage

Ions enter a crystal along an axis; a fraction g is captured into channels. Each ion leaves v displaced atoms in an entrance layer of thickness Ls, each dechannelling with cross section sg. P is the dose (ions per area), z the depth, B = v·sg and x = B·P. The instantaneous channelled fraction is f = g·exp(−x). The channelled dose is its integral over dose and makes up the share F = g(1−exp(−x))/x of the total. In a variant, channelled ions leave only (1−q)·v displaced atoms.

An ion of energy Es at distance R from an atom has Lindhard's potential Ks[1/R − 1/√(R²+cc²)], where Ks = Z₁Z₂e²/(4πε₀), with atomic numbers Z₁ and Z₂, and the length cc sets the screening. Integrated along a straight path at impact parameter b, this potential gives Ks·ln(1+cc²/b²).
-/

open Real

namespace SaturationOfTheChannelledIonDose

/-- For a density of displaced atoms n = 2·v·P·z/Ls² that rises linearly with depth, the survival probability S = exp(−sg·v·P·z²/Ls²) satisfies dS/dz = −sg·n·S. -/
theorem survival_equation_for_linear_damage_profile (P z v sg Ls : ℝ) (hP : 0 < P) (hz : 0 < z) (hv : 0 < v) (hsg : 0 < sg) (hLs : 0 < Ls) :
    deriv (fun z ↦ exp ((-sg) * v * P * z ^ 2 / Ls ^ 2)) z = (-sg) * (2 * v * P * z / Ls ^ 2) * exp ((-sg) * v * P * z ^ 2 / Ls ^ 2) := by
  have hder : HasDerivAt (fun z ↦ exp ((-sg) * v * P * z ^ 2 / Ls ^ 2)) _ z :=
    ((((hasDerivAt_id' _).fun_pow 2).const_mul ((-sg) * v * P)).div_const (Ls ^ 2)).exp
  rw [hder.deriv]
  ring

/-- The channelled share F lies below its high-dose form g/x by the fraction exp(−x) of that form. -/
theorem channelled_share_relative_shortfall_from_asymptote (x g : ℝ) (hx : 0 < x) (hg : 0 < g) :
    (g / x - g * (1 - exp (-x)) / x) / (g / x) = exp (-x) := by
  field_simp
  ring

/-- The logarithmic slope of F/g = (1 − exp(−x))/x with respect to the reduced dose x is x/(exp(x) − 1) − 1. -/
theorem channelled_share_logarithmic_slope (x : ℝ) (hx : 0 < x) (hne : (1 - exp (-x)) / x ≠ 0) (hne1 : exp x - 1 ≠ 0) :
    x * deriv (fun x ↦ (1 - exp (-x)) / x) x / ((1 - exp (-x)) / x) = x / (exp x - 1) - 1 := by
  have hder : HasDerivAt (fun x ↦ (1 - exp (-x)) / x) _ x :=
    ((hasDerivAt_id' _).fun_neg.exp.const_sub 1).fun_div (hasDerivAt_id' _) (by positivity)
  rw [hder.deriv]
  simp only [Real.exp_add, Real.exp_sub, Real.exp_neg]
  field_simp

/-- The ratio F/f of the channelled share to the instantaneous channelled fraction, with the common factor g cancelled, equals (exp(x) − 1)/x. -/
theorem ratio_of_channelled_share_to_instantaneous_fraction (x : ℝ) (hx : 0 < x) :
    (1 - exp (-x)) / x / exp (-x) = (exp x - 1) / x := by
  simp only [Real.exp_add, Real.exp_sub, Real.exp_neg]
  field_simp

/-- The function f = g·exp(−B·P)/(1 − q·g·(1 − exp(−B·P))) satisfies df/dP = −B·f·(1 − q·f), the equation for the channelled fraction when channelled ions do less damage. -/
theorem reduced_damage_fraction_satisfies_rate_equation (P B g q : ℝ) (hP : 0 < P) (hB : 0 < B) (hg : 0 < g) (hq : 0 < q)
    (hne : 1 - q * g * (1 - exp ((-B) * P)) ≠ 0) :
    deriv (fun P ↦ g * exp ((-B) * P) / (1 - q * g * (1 - exp ((-B) * P)))) P = (-B) * (g * exp ((-B) * P) / (1 - q * g * (1 - exp ((-B) * P)))) * (1 - q * g * exp ((-B) * P) / (1 - q * g * (1 - exp ((-B) * P)))) := by
  have hder : HasDerivAt (fun P ↦ g * exp ((-B) * P) / (1 - q * g * (1 - exp ((-B) * P)))) _ P :=
    (((hasDerivAt_id' _).const_mul (-B)).exp.const_mul g).fun_div (((((hasDerivAt_id' _).const_mul (-B)).exp.const_sub 1).const_mul (q * g)).const_sub 1) hne
  rw [hder.deriv]
  grind

/-- When channelled ions do less damage, the expression −ln(1 − q·g·(1 − exp(−B·P)))/(q·B) for the channelled dose has as its derivative with respect to P the channelled fraction g·exp(−B·P)/(1 − q·g·(1 − exp(−B·P))). -/
theorem reduced_damage_channelled_dose_derivative_eq_fraction (P B g q : ℝ) (hP : 0 < P) (hB : 0 < B) (hg : 0 < g) (hq : 0 < q)
    (hne : 1 - q * g * (1 - exp ((-B) * P)) ≠ 0) :
    deriv (fun P ↦ (-log (1 - q * g * (1 - exp ((-B) * P)))) / (q * B)) P = g * exp ((-B) * P) / (1 - q * g * (1 - exp ((-B) * P))) := by
  have hder : HasDerivAt (fun P ↦ (-log (1 - q * g * (1 - exp ((-B) * P)))) / (q * B)) _ P :=
    ((((((hasDerivAt_id' _).const_mul (-B)).exp.const_sub 1).const_mul (q * g)).const_sub 1).log hne).fun_neg.div_const (q * B)
  rw [hder.deriv]
  field_simp

/-- The deflection by a displaced atom in the impulse approximation, taken as minus the b-derivative of Ks·ln(1 + cc²/b²) divided by 2·Es, equals Ks·cc²/(Es·b·(b² + cc²)). -/
theorem impulse_deflection_by_displaced_atom (Ks cc Es b : ℝ) (hKs : 0 < Ks) (hcc : 0 < cc) (hEs : 0 < Es) (hb : 0 < b) :
    (-deriv (fun b ↦ Ks * log (1 + cc ^ 2 / b ^ 2)) b) / (2 * Es) = Ks * cc ^ 2 / (Es * b * (b ^ 2 + cc ^ 2)) := by
  have hder : HasDerivAt (fun b ↦ Ks * log (1 + cc ^ 2 / b ^ 2)) _ b :=
    ((((hasDerivAt_const _ (cc ^ 2)).fun_div ((hasDerivAt_id' _).fun_pow 2) (by positivity)).const_add 1).log (by positivity)).const_mul Ks
  rw [hder.deriv]
  field_simp
  ring

end SaturationOfTheChannelledIonDose
